import Mathlib

/-!
# The s level and the d term of the Liberman–Pettifor pressure formula in a copper-like model

In Hartree units and exchange-only LDA, a neutral atomic sphere of radius y holds one s and ten d electrons in a constant potential V = 4·ee/3, where ee is the exchange energy per electron at the surface. The s level is V + π²/(8y²). A delta well at radius t·y inside the sphere, acting on the d electrons, puts their level at V.

Outside the well, the normalised d radial function φ at radius r is taken as φ(r)/φ(y) = (3(r/y)²+2(y/r)³)/5; ua is this ratio at the well. Dd = yφ′(y)/φ(y) is the logarithmic derivative at the surface. The boundary weight wt = y³φ(y)² is taken as 105t³/(8+25t³−18t⁵).

The d term of the Liberman–Pettifor formula for 3PΩ (pressure P, volume Ω) is surfd = 10(wt/y²)[(Dd−l)(Dd+l+1)/2 + y²(E−ee)], with angular momentum l = 2 and energy E = V.
-/

open Real

namespace TheSLevelAndTheD

/-- The s level's energy above the constant potential, π²/(8y²), satisfies −y·d/dy[π²/(8y²)] = π²/(4y²) for sphere radius y > 0. -/
theorem s_level_shift_with_sphere_radius (y : ℝ) (hy : 0 < y) :
    (-y) * deriv (fun y ↦ π ^ 2 / (8 * y ^ 2)) y = π ^ 2 / (4 * y ^ 2) := by
  have hder : HasDerivAt (fun y ↦ π ^ 2 / (8 * y ^ 2)) _ y :=
    (hasDerivAt_const _ (π ^ 2)).fun_div (((hasDerivAt_id' _).fun_pow 2).const_mul 8) (by positivity)
  rw [hder.deriv]
  field_simp
  ring

/-- The outer d radial function, proportional to (3(r/y)² + 2(y/r)³)/5, has logarithmic derivative Dd = 0 at the surface r = y, stated as Dd + 1 = 1. -/
theorem d_log_derivative_vanishes_at_surface (y Dd : ℝ) (hy : 0 < y)
    (eDd : Dd = y * deriv (fun r ↦ (3 * (r / y) ^ 2 + 2 * (y / r) ^ 3) / 5) y / ((3 * (y / y) ^ 2 + 2 * (y / y) ^ 3) / 5)) :
    Dd + 1 = 1 := by
  subst eDd
  have hder : HasDerivAt (fun r ↦ (3 * (r / y) ^ 2 + 2 * (y / r) ^ 3) / 5) _ y :=
    (((((hasDerivAt_id' _).div_const y).fun_pow 2).const_mul 3).fun_add ((((hasDerivAt_const _ y).fun_div (hasDerivAt_id' _) (by positivity)).fun_pow 3).const_mul 2)).div_const 5
  rw [hder.deriv]
  field_simp
  ring

/-- At the well radius r = t·y, the outer d radial function divided by its surface value equals (2 + 3t⁵)/(5t³). -/
theorem d_radial_function_at_well (y t ua : ℝ) (hy : 0 < y) (ht : 0 < t) (eua : ua = (2 + 3 * t ^ 5) / (5 * t ^ 3)) :
    (3 * (t * y / y) ^ 2 + 2 * (y / (t * y)) ^ 3) / 5 = ua := by
  subst eua
  field_simp
  ring

/-- With the logarithmic derivative of the outer d radial function and the d level at 4·ee/3, the d term of the pressure formula reduces to (10·wt/y²)(−3 + y²·ee/3). -/
theorem d_term_of_pressure_formula (y t ee Dd wt surfd : ℝ) (hy : 0 < y) (ht : 0 < t)
    (hne : 8 + 25 * t ^ 3 - 18 * t ^ 5 ≠ 0)
    (eDd : Dd = y * deriv (fun r ↦ (3 * (r / y) ^ 2 + 2 * (y / r) ^ 3) / 5) y / ((3 * (y / y) ^ 2 + 2 * (y / y) ^ 3) / 5))
    (ewt : wt = 105 * t ^ 3 / (8 + 25 * t ^ 3 - 18 * t ^ 5))
    (esurfd : surfd = 10 * (wt / y ^ 2) * ((Dd - 2) * (Dd + 3) / 2 + y ^ 2 * (4 * ee / 3 - ee))) :
    surfd = 10 * wt / y ^ 2 * ((-3) + y ^ 2 * ee / 3) := by
  subst esurfd ewt eDd
  have hder : HasDerivAt (fun r ↦ (3 * (r / y) ^ 2 + 2 * (y / r) ^ 3) / 5) _ y :=
    (((((hasDerivAt_id' _).div_const y).fun_pow 2).const_mul 3).fun_add ((((hasDerivAt_const _ y).fun_div (hasDerivAt_id' _) (by positivity)).fun_pow 3).const_mul 2)).div_const 5
  rw [hder.deriv]
  field_simp
  ring

end TheSLevelAndTheD
